import Mathlib

/-!
# Steady inhibitor coverage in area-selective atomic layer deposition with redosing

In area-selective atomic layer deposition (ALD), a silane inhibitor blocks the sites of an oxide surface. The sites are equivalent and independent, each empty or holding one inhibitor molecule; the coverage is the occupied fraction. Each ALD cycle displaces the fraction ds of the inhibitor present, and a redose after each cycle refills the fraction rs of the empty sites. In the model both fractions lie strictly between 0 and 1 and are independent of coverage and cycle number, and no sites are lost to film.

The symbol ths is the coverage at the start of a cycle, just after the previous redose. The steady coverage just after a redose, which one cycle followed by one redose reproduces, is θ* = rs / (rs + ds − rs·ds). The theorems are algebra and calculus steps in this model, with denominators assumed nonzero.
-/

open Real

namespace SteadyInhibitorCoverageInAreaSelective

/-- A cycle takes the coverage ths to (1 − ds)·ths, and the redose refills the fraction rs of the sites then empty. The resulting coverage equals rs + (1 − rs)(1 − ds)·ths. -/
theorem coverage_after_cycle_and_redose (rs ds ths : ℝ) (hrs : 0 < rs) (hds : 0 < ds) (hths : 0 < ths) :
    (1 - ds) * ths + rs * (1 - (1 - ds) * ths) = rs + (1 - rs) * (1 - ds) * ths := by
  ring

/-- One cycle followed by one redose multiplies the deviation of the coverage from θ* by (1 − rs)(1 − ds). -/
theorem deviation_from_steady_coverage_after_cycle_and_redose (rs ds ths : ℝ) (hrs : 0 < rs) (hds : 0 < ds) (hths : 0 < ths)
    (hne : rs + ds - rs * ds ≠ 0) :
    (1 - ds) * ths + rs * (1 - (1 - ds) * ths) - rs / (rs + ds - rs * ds) = (1 - rs) * (1 - ds) * (ths - rs / (rs + ds - rs * ds)) := by
  grind

/-- The steady empty fraction just after a redose, 1 − θ*, equals ds(1 − rs) / (rs + ds − rs·ds). -/
theorem steady_empty_fraction_after_redose (rs ds : ℝ) (hrs : 0 < rs) (hds : 0 < ds) (hne : rs + ds - rs * ds ≠ 0) :
    1 - rs / (rs + ds - rs * ds) = ds * (1 - rs) / (rs + ds - rs * ds) := by
  field_simp
  ring

/-- The steady empty fraction just before a redose, 1 − (1 − ds)·θ*, equals ds / (rs + ds − rs·ds). -/
theorem steady_empty_fraction_before_redose (rs ds : ℝ) (hrs : 0 < rs) (hds : 0 < ds) (hne : rs + ds - rs * ds ≠ 0) :
    1 - (1 - ds) * rs / (rs + ds - rs * ds) = ds / (rs + ds - rs * ds) := by
  grind

/-- In the steady state, the ratio of occupied to empty sites just after a redose, θ* / (1 − θ*), equals rs / ((1 − rs)·ds). -/
theorem steady_ratio_of_occupied_to_empty_sites (rs ds : ℝ) (hrs : 0 < rs) (hds : 0 < ds) (hne : 1 - rs / (rs + ds - rs * ds) ≠ 0)
    (hne1 : rs + ds - rs * ds ≠ 0) (hne2 : (1 - rs) * ds ≠ 0) :
    rs / (rs + ds - rs * ds) / (1 - rs / (rs + ds - rs * ds)) = rs / ((1 - rs) * ds) := by
  grind

/-- At fixed refilled fraction rs, the derivative of the steady coverage θ* with respect to the displaced fraction ds is −rs(1 − rs) / (rs + ds − rs·ds)². -/
theorem deriv_steady_coverage_wrt_displaced_fraction (rs ds : ℝ) (hrs : 0 < rs) (hds : 0 < ds) (hne : rs + ds - rs * ds ≠ 0)
    (hne1 : (rs + ds - rs * ds) ^ 2 ≠ 0) :
    deriv (fun ds ↦ rs / (rs + ds - rs * ds)) ds = (-rs) * (1 - rs) / (rs + ds - rs * ds) ^ 2 := by
  have hder : HasDerivAt (fun ds ↦ rs / (rs + ds - rs * ds)) _ ds :=
    (hasDerivAt_const _ rs).fun_div (((hasDerivAt_id' _).const_add rs).fun_sub ((hasDerivAt_id' _).const_mul rs)) hne
  rw [hder.deriv]
  ring

end SteadyInhibitorCoverageInAreaSelective
